import Mathlib

/-!
# Entropic droplet model of a pinned cavity: slow relaxation rate and barrier

A liquid cavity with pinned surroundings rearranges from its reference state through a growing droplet. In three dimensions, with mismatch cost proportional to area, a droplet of radius R has free energy F(R) = 4πYR² − (4π/3)TsR³, where Y is the surface tension, T the temperature and s the configurational entropy per unit volume. The barrier ΔF is F at the critical radius 2Y/(Ts).

The kinetic model has three levels: reference state, critical droplet and rearranged cavity. The droplet decays into each neighbour at rate Γ. Detailed balance gives the rates into the droplet level: Γu from the reference state and Γv from the rearranged cavity, with u = exp(−ΔF/(k_B T)) and v = exp((F(R) − ΔF)/(k_B T)) for cavity radius R. The slower decay rate, in units of Γ, is λ₋ = (2 + u + v − √(4 + (u − v)²))/2. At the point-to-set length, F = 0 and v = u.
-/

open Real

namespace EntropicDropletModelOfAPinned

/-- For v = u, as in a cavity whose radius is the point-to-set length, the slow decay rate λ₋ equals u. -/
theorem slow_rate_at_point_to_set_length (u : ℝ) (hu : 0 < u) :
    (2 + u + u - √(4 + (u - u) ^ 2)) / 2 = u := by
  simp
  ring

/-- At fixed u, the derivative of the slow decay rate λ₋ with respect to v is (1 + (u − v)/√(4 + (u − v)²))/2. -/
theorem derivative_of_slow_rate_in_v (u v : ℝ) (hu : 0 < u) (hv : 0 < v) (hne : √(4 + (u - v) ^ 2) ≠ 0) :
    deriv (fun v ↦ (2 + u + v - √(4 + (u - v) ^ 2)) / 2) v = (1 + (u - v) / √(4 + (u - v) ^ 2)) / 2 := by
  have hder : HasDerivAt (fun v ↦ (2 + u + v - √(4 + (u - v) ^ 2)) / 2) _ v :=
    (((hasDerivAt_id' _).const_add (2 + u)).fun_sub (((((hasDerivAt_id' _).const_sub u).fun_pow 2).const_add 4).sqrt (by positivity))).div_const 2
  rw [hder.deriv]
  ring

/-- At the critical radius R = 2Y/(Ts), the droplet free energy 4πYR² − (4π/3)TsR³ equals 16πY³/(3(Ts)²). -/
theorem droplet_free_energy_at_critical_radius (Y T s : ℝ) (hY : 0 < Y) (hT : 0 < T) (hs : 0 < s) :
    4 * π * Y * (2 * Y / (T * s)) ^ 2 - 4 * π * T * s * (2 * Y / (T * s)) ^ 3 / 3 = 16 * π * Y ^ 3 / (3 * (T * s) ^ 2) := by
  field_simp
  ring

end EntropicDropletModelOfAPinned
